import Mathlib

/-!
# Algebra and calculus steps for the Wang–Teter kinetic-energy functionals

The Wang–Teter kinetic-energy functionals add to the Thomas–Fermi and von Weizsäcker terms a nonlocal term coupling nᵃ and nᵇ, where n is the density and a, b are positive exponents. Its kernel is chosen to reproduce the Lindhard response of the uniform, non-interacting, spin-unpolarised electron gas at zero temperature.

In Hartree atomic units, qq is the perturbation's wave number q, kk the Fermi wave number k_F, z the ratio η = q/(2k_F), and x the ratio k/k_F for electron wave number k. Lean's log is the natural logarithm of the absolute value. The Lindhard function is F_L(z) = (1/(2z))∫₀¹ x·log((z+x)/(z−x)) dx = 1/2 + ((1−z²)/(4z))·log((1+z)/(1−z)). The uniform gas has kinetic energy t₀ = 3k_F²/10 per electron. For n = n₀(1+s) with mean density n₀, spatial averages expand as ⟨nᵃ⟩ = n₀ᵃ[1 + a(a−1)⟨s²⟩/2 + …].
-/

open Real

namespace AlgebraAndCalculusStepsForThe

/-- For positive x and z with x ≠ z, the derivative of ½(x² − z²)·ln|(z+x)/(z−x)| + zx with respect to x is x·ln|(z+x)/(z−x)|, the integrand of the Lindhard function. -/
theorem lindhard_integrand_antiderivative (x z : ℝ) (hx : 0 < x) (hz : 0 < z) (hne : z - x ≠ 0) :
    deriv (fun x ↦ (x ^ 2 - z ^ 2) / 2 * log ((z + x) / (z - x)) + z * x) x = x * log ((z + x) / (z - x)) := by
  have hder : HasDerivAt (fun x ↦ (x ^ 2 - z ^ 2) / 2 * log ((z + x) / (z - x)) + z * x) _ x :=
    (((((hasDerivAt_id' _).fun_pow 2).sub_const (z ^ 2)).div_const 2).fun_mul ((((hasDerivAt_id' _).const_add z).fun_div ((hasDerivAt_id' _).const_sub z) hne).log (by positivity))).fun_add ((hasDerivAt_id' _).const_mul z)
  rw [hder.deriv]
  field_simp
  ring

/-- For positive z ≠ 1, the closed form of the Lindhard function satisfies F_L(z) + F_L(1/z) = 1. -/
theorem lindhard_function_reflection (z : ℝ) (hz : 0 < z) (hne : z - 1 ≠ 0) (hne1 : 1 - 1 / z ≠ 0) :
    1 / 2 + (1 - z ^ 2) / (4 * z) * log ((z + 1) / (z - 1)) + (1 / 2 + (1 - 1 / z ^ 2) * z / 4 * log ((1 + 1 / z) / (1 - 1 / z))) = 1 := by
  field_simp
  ring

/-- For positive exponents, (a+b)(a+b−1) − a(a−1) − b(b−1) = 2ab. The left side is twice the coefficient of n₀ᵃ⁺ᵇ⟨s²⟩ in the expansion of ⟨nᵃ⁺ᵇ⟩ − ⟨nᵃ⟩⟨nᵇ⟩. -/
theorem second_order_exponent_difference_eq_two_mul_product (a b : ℝ) (ha : 0 < a) (hb : 0 < b) :
    (a + b) * (a + b - 1) - a * (a - 1) - b * (b - 1) = 2 * a * b := by
  ring

/-- For b = 5/3 − a, the expression [a(a−1) + b(b−1)]/2, which is the coefficient of n₀^(5/3)⟨s²⟩ in the expansion of ⟨nᵃ⟩⟨nᵇ⟩, equals 5/9 − ab. -/
theorem product_of_averages_coefficient_for_exponent_sum_five_thirds (a : ℝ) (ha : 0 < a) :
    (a * (a - 1) + (5 / 3 - a) * (2 / 3 - a)) / 2 = 5 / 9 - a * (5 / 3 - a) := by
  ring

/-- With t₀ = 3k_F²/10 and η = q/(2k_F), the plane-wave kinetic energy q²/2 equals (20/9)·t₀·3η². -/
theorem plane_wave_kinetic_energy_in_reduced_wave_number (qq kk : ℝ) (hqq : 0 < qq) (hkk : 0 < kk) :
    20 / 9 * (3 * kk ^ 2 / 10) * 3 * (qq / (2 * kk)) ^ 2 = qq ^ 2 / 2 := by
  field_simp
  ring

end AlgebraAndCalculusStepsForThe
